import Mathlib

/-!
# Boundary conditions for the transfer resistance under a transistor's base contacts

Two equal base contacts flank the emitter of a bipolar transistor and are treated as one strip. Current injected at the intrinsic base enters the base layer under the strip at the inner edge, facing the emitter, and leaks into the grounded contact metal. Ws is the width of each contact, El the length of the combined strip (twice the emitter length), Sh the sheet resistance of the base layer, and Ls the transfer length, the square root of specific contact resistivity over sheet resistance. All four are positive. The position xs runs from the inner edge (xs = 0) to the outer edge (xs = Ws). The transfer resistance, Sh·Ls/El · cosh((Ws − xs)/Ls) / sinh(Ws/Ls), is the base-layer voltage at xs per unit injected current.
-/

open Real

namespace BoundaryConditionsForTheTransferResistance

/-- For the given transfer resistance, the lateral current entering the base layer under the contacts at the inner edge equals the injected current. -/
theorem lateral_current_at_inner_edge_eq_injected_current (Ws Ls Sh El : ℝ) (hWs : 0 < Ws) (hLs : 0 < Ls) (hSh : 0 < Sh) (hEl : 0 < El) :
    (-El) / Sh * deriv (fun xs ↦ Sh * Ls / El * cosh ((Ws - xs) / Ls) / sinh (Ws / Ls)) 0 = 1 := by
  have hder : HasDerivAt (fun xs ↦ Sh * Ls / El * cosh ((Ws - xs) / Ls) / sinh (Ws / Ls)) _ 0 :=
    ((((hasDerivAt_id' _).const_sub Ws).div_const Ls).cosh.const_mul (Sh * Ls / El)).div_const (sinh (Ws / Ls))
  rw [hder.deriv]
  field_simp
  ring

/-- The derivative of the transfer resistance with respect to position is zero at the outer edge of the contacts, so no lateral current flows there. -/
theorem transfer_resistance_slope_zero_at_outer_edge (Ws Ls Sh El : ℝ) (hWs : 0 < Ws) (hLs : 0 < Ls) (hSh : 0 < Sh) (hEl : 0 < El) :
    deriv (fun xs ↦ Sh * Ls / El * cosh ((Ws - xs) / Ls) / sinh (Ws / Ls)) Ws = 0 := by
  have hder : HasDerivAt (fun xs ↦ Sh * Ls / El * cosh ((Ws - xs) / Ls) / sinh (Ws / Ls)) _ Ws :=
    ((((hasDerivAt_id' _).const_sub Ws).div_const Ls).cosh.const_mul (Sh * Ls / El)).div_const (sinh (Ws / Ls))
  rw [hder.deriv]
  norm_num

end BoundaryConditionsForTheTransferResistance
